import Mathlib

/-!
# Boundary conditions for bromine in a reactive diffusion layer

Mobile bromine enters a brominated silicon layer at its outer surface, diffuses inward and is consumed on the way. The state is steady, diffusion follows Fick's law, and consumption is irreversible and of first order. The outer surface holds a fixed concentration, and no bromine crosses the inner boundary. These premises lead to the concentration profile C0 · cosh((L − x)/√(D/k)) / cosh(L/√(D/k)).

Here x is the distance from the outer surface, L the thickness of the layer, D the uniform diffusion coefficient of mobile bromine, k the first-order rate constant of its consumption, and C0 the concentration of mobile bromine atoms (number per volume) at the outer surface. The length √(D/k) is the reaction–diffusion length.
-/

open Real

namespace BoundaryConditionsForBromineInA

/-- At the outer surface, x = 0, the concentration profile takes the value C0. -/
theorem concentration_at_outer_surface (L D k C0 : ℝ) (hL : 0 < L) (hD : 0 < D) (hk : 0 < k) (hC0 : 0 < C0) :
    C0 * cosh ((L - 0) / √(D / k)) / cosh (L / √(D / k)) = C0 := by
  field_simp
  ring

/-- The derivative of the concentration profile with respect to x is zero at the inner boundary, x = L. -/
theorem concentration_gradient_zero_at_inner_boundary (L D k C0 : ℝ) (hL : 0 < L) (hD : 0 < D) (hk : 0 < k) (hC0 : 0 < C0) :
    deriv (fun x ↦ C0 * cosh ((L - x) / √(D / k)) / cosh (L / √(D / k))) L = 0 := by
  have hder : HasDerivAt (fun x ↦ C0 * cosh ((L - x) / √(D / k)) / cosh (L / √(D / k))) _ L :=
    ((((hasDerivAt_id' _).const_sub L).div_const (√(D / k))).cosh.const_mul C0).div_const (cosh (L / √(D / k)))
  rw [hder.deriv]
  norm_num

end BoundaryConditionsForBromineInA
